import Mathlib

/-!
# Conduction-band mass of CdO in a Kane model

The conduction band of rock-salt CdO near Γ is modelled by an s-like level coupled by the momentum operator to a p-like valence triplet; all other bands are left out. gs is the direct gap from the j = 3/2 valence level to the conduction edge, and ds is the spin–orbit splitting of the triplet. At wavevector magnitude k, x is the conduction energy above the band edge minus the free-electron term ħ²k²/(2m₀). It obeys x = P²k²·F(x) with F(x) = 2/(3(x + gs)) + 1/(3(x + gs + ds)), where P is the Kane parameter. Fx is the value F(x), fs is F(0), and y is P²k². es is the Kane energy 2m₀P²/ħ². The band-edge mass m* satisfies m*/m₀ = 1/(1 + es·fs), where m₀ is the free-electron mass.
-/

open Real

namespace ConductionBandMassOfCdoIn

/-- The reciprocal of the derivative of P²k² = x/F(x) with respect to x equals F²/(F − x·F′), where F′ is dF/dx. -/
theorem reciprocal_deriv_of_squared_coupling (x gs ds Fx : ℝ) (hx : 0 < x) (hgs : 0 < gs) (hds : 0 < ds)
    (hne : deriv (fun x ↦ x / (2 / (3 * (x + gs)) + 1 / (3 * (x + gs + ds)))) x ≠ 0)
    (hne1 : Fx - x * deriv (fun x ↦ 2 / (3 * (x + gs)) + 1 / (3 * (x + gs + ds))) x ≠ 0)
    (eFx : Fx = 2 / (3 * (x + gs)) + 1 / (3 * (x + gs + ds))) :
    1 / deriv (fun x ↦ x / (2 / (3 * (x + gs)) + 1 / (3 * (x + gs + ds)))) x = Fx ^ 2 / (Fx - x * deriv (fun x ↦ 2 / (3 * (x + gs)) + 1 / (3 * (x + gs + ds))) x) := by
  subst eFx
  have hder1 : HasDerivAt (fun x ↦ x / (2 / (3 * (x + gs)) + 1 / (3 * (x + gs + ds)))) _ x :=
    (hasDerivAt_id' _).fun_div (((hasDerivAt_const _ 2).fun_div (((hasDerivAt_id' _).add_const gs).const_mul 3) (by positivity)).fun_add ((hasDerivAt_const _ 1).fun_div ((((hasDerivAt_id' _).add_const gs).add_const ds).const_mul 3) (by positivity))) (by positivity)
  have hder2 : HasDerivAt (fun x ↦ 2 / (3 * (x + gs)) + 1 / (3 * (x + gs + ds))) _ x :=
    ((hasDerivAt_const _ 2).fun_div (((hasDerivAt_id' _).add_const gs).const_mul 3) (by positivity)).fun_add ((hasDerivAt_const _ 1).fun_div ((((hasDerivAt_id' _).add_const gs).add_const ds).const_mul 3) (by positivity))
  rw [hder1.deriv, hder2.deriv]
  norm_num

/-- The weighted sum of inverse gaps F(0) minus the inverse of the weighted mean gap gs + ds/3 equals 2·ds²/(9·gs·(gs + ds)·(gs + ds/3)). -/
theorem weighted_inverse_gap_sub_inverse_mean_gap (gs ds : ℝ) (hgs : 0 < gs) (hds : 0 < ds) :
    2 / (3 * gs) + 1 / (3 * (gs + ds)) - 1 / (gs + ds / 3) = 2 * ds ^ 2 / (9 * gs * (gs + ds) * (gs + ds / 3)) := by
  field_simp
  ring

/-- The Kane energy times the derivative of ln(m*/m₀) with respect to the Kane energy, at fixed fs, equals −(1 − m*/m₀). -/
theorem kane_energy_mul_deriv_log_band_edge_mass (es fs : ℝ) (hes : 0 < es) (hfs : 0 < fs) :
    es * deriv (fun es ↦ log (1 / (1 + es * fs))) es = -(1 - 1 / (1 + es * fs)) := by
  have hder : HasDerivAt (fun es ↦ log (1 / (1 + es * fs))) _ es :=
    ((hasDerivAt_const _ 1).fun_div (((hasDerivAt_id' _).mul_const fs).const_add 1) (by positivity)).log (by positivity)
  rw [hder.deriv]
  field_simp
  ring

/-- For the closed form x = (−gs + √(gs² + 4y))/2, which belongs to zero spin–orbit splitting, the derivative of x with respect to y = P²k² is 1/√(gs² + 4y). -/
theorem deriv_energy_wrt_squared_coupling_zero_spin_orbit (y gs : ℝ) (hy : 0 < y) (hgs : 0 < gs) :
    deriv (fun y ↦ ((-gs) + √(gs ^ 2 + 4 * y)) / 2) y = 1 / √(gs ^ 2 + 4 * y) := by
  have hder : HasDerivAt (fun y ↦ ((-gs) + √(gs ^ 2 + 4 * y)) / 2) _ y :=
    (((((hasDerivAt_id' _).const_mul 4).const_add (gs ^ 2)).sqrt (by positivity)).const_add (-gs)).div_const 2
  rw [hder.deriv]
  ring

end ConductionBandMassOfCdoIn
